import Mathlib

/-!
# Trap filling and the edge-region correction in DLTS

In deep-level transient spectroscopy (DLTS), uniformly distributed electron traps in a depleted n-type layer are filled by a bias pulse and then emit. For a nondegenerate band with effective density of states N_C and flat quasi-Fermi level E_F, the steady filled fraction is n/(n + n₁), with electron density n = N_C·exp(−u) and n₁ = N_C·exp(−v). Here u = (E_C − E_F)/kT and v = (E_C − E_t)/kT, with E_C the local conduction-band edge, E_t the trap level and kT the thermal energy.

The depletion widths are w at quiescent reverse bias and p during the pulse. With step-like occupancy, traps stay filled in a strip of width l at the depletion edge. For dilute traps and w > p > l, the relative capacitance transient is proportional to the geometric factor B = ((w − l)² − (p − l)²)/w².
-/

open Real

namespace TrapFillingAndTheEdgeRegion

/-- The filled fraction n/(n + n₁), with N_C cancelled, equals the Fermi function 1/(1 + exp(u − v)), where u − v = (E_t − E_F)/kT. -/
theorem steady_trap_filling_eq_fermi_function (u v : ℝ) (hu : 0 < u) (hv : 0 < v) :
    exp (-u) / (exp (-u) + exp (-v)) = 1 / (1 + exp (u - v)) := by
  simp only [Real.exp_add, Real.exp_sub, Real.exp_neg]
  field_simp

/-- For positive widths, the geometric factor B equals its value without the edge region, 1 − p²/w², times the correction 1 − 2l/(w + p). -/
theorem geometric_factor_eq_edge_free_factor_mul_correction (l p w : ℝ) (hl : 0 < l) (hp : 0 < p) (hw : 0 < w) :
    ((w - l) ^ 2 - (p - l) ^ 2) / w ^ 2 = (1 - p ^ 2 / w ^ 2) * (1 - 2 * l / (w + p)) := by
  field_simp
  ring

end TrapFillingAndTheEdgeRegion
